import Mathlib

/-!
# Forces between an ion and the atom it polarizes

In atomic units, an atom with nuclear charge Zs at the origin is polarized by an ion, a point charge q at distance Rr on the z axis. An electron sits at (x, y, z), at distance rr from the origin; a displaces the nucleus along z. The ion's potential is expanded in multipoles and treated as a perturbation, neglecting overlap. With polarizability al, the induced dipole is −al·q/Rr² and the induction energy is −al·q²/(2Rr⁴).

For hydrogen, with ground state ψ₀, electron radius r and Legendre polynomials P₁, P₂, P₃ about the z axis, the first-order dipole and quadrupole corrections to ψ₀ are taken as (q/Rr²)·f1·P₁ψ₀ and (q/Rr³)·f2·P₂ψ₀. The equation for the second-order dipole–quadrupole coefficient has the source (r·f2 + r²·f1)P₁P₂ψ₀, where P₁P₂ = (2/5)P₁ + (3/5)P₃.

The theorems take x, y, z, r, Rr, q, Zs and al positive.
-/

open Real

namespace ForcesBetweenAnIonAndThe

/-- The z component of the force on the nucleus from one electron and the ion, defined as minus the derivative of its Coulomb energy with both with respect to its displacement a at a = 0, is Zs·z/rr³ − Zs·q/Rr². -/
theorem force_on_nucleus_from_electron_and_ion (x y z Rr q Zs rr : ℝ) (hx : 0 < x) (hy : 0 < y) (hz : 0 < z) (hRr : 0 < Rr) (hq : 0 < q)
    (hZs : 0 < Zs) (hne : √(x ^ 2 + y ^ 2 + (z - 0) ^ 2) ≠ 0) (hne1 : Rr - 0 ≠ 0)
    (err : rr = √(x ^ 2 + y ^ 2 + z ^ 2)) :
    -deriv (fun a ↦ (-Zs) / √(x ^ 2 + y ^ 2 + (z - a) ^ 2) + Zs * q / (Rr - a)) 0 = Zs * z / rr ^ 3 - Zs * q / Rr ^ 2 := by
  subst err
  have hder : HasDerivAt (fun a ↦ (-Zs) / √(x ^ 2 + y ^ 2 + (z - a) ^ 2) + Zs * q / (Rr - a)) _ 0 :=
    ((hasDerivAt_const _ (-Zs)).fun_div (((((hasDerivAt_id' _).const_sub z).fun_pow 2).const_add (x ^ 2 + y ^ 2)).sqrt (by positivity)) (by positivity)).fun_add ((hasDerivAt_const _ (Zs * q)).fun_div ((hasDerivAt_id' _).const_sub Rr) (by positivity))
  rw [hder.deriv]
  ring

/-- Minus the derivative of the induction energy −al·q²/(2Rr⁴) with respect to the distance Rr is the attractive force −2·al·q²/Rr⁵. -/
theorem induction_force_from_induction_energy (Rr q al : ℝ) (hRr : 0 < Rr) (hq : 0 < q) (hal : 0 < al) :
    -deriv (fun Rr ↦ (-al) * q ^ 2 / (2 * Rr ^ 4)) Rr = (-2) * al * q ^ 2 / Rr ^ 5 := by
  have hder : HasDerivAt (fun Rr ↦ (-al) * q ^ 2 / (2 * Rr ^ 4)) _ Rr :=
    (hasDerivAt_const _ ((-al) * q ^ 2)).fun_div (((hasDerivAt_id' _).fun_pow 4).const_mul 2) (by positivity)
  rw [hder.deriv]
  field_simp
  ring

/-- The ion's charge q times the axial field 2μ/Rr³ of the induced dipole μ = −al·q/Rr² equals minus the derivative of the induction energy with respect to Rr. -/
theorem induced_dipole_force_on_ion_eq_neg_deriv_induction_energy (Rr q al : ℝ) (hRr : 0 < Rr) (hq : 0 < q) (hal : 0 < al) :
    q * 2 * ((-al) * q / Rr ^ 2) / Rr ^ 3 = -deriv (fun Rr ↦ (-al) * q ^ 2 / (2 * Rr ^ 4)) Rr := by
  have hder : HasDerivAt (fun Rr ↦ (-al) * q ^ 2 / (2 * Rr ^ 4)) _ Rr :=
    (hasDerivAt_const _ ((-al) * q ^ 2)).fun_div (((hasDerivAt_id' _).fun_pow 4).const_mul 2) (by positivity)
  rw [hder.deriv]
  field_simp
  ring

/-- The derivative of an electron's Coulomb energy in the field of the ion with respect to the electron's coordinate z is minus its derivative with respect to the ion's position Rr. -/
theorem electron_ion_energy_deriv_z_eq_neg_deriv_distance (x y z Rr q : ℝ) (hx : 0 < x) (hy : 0 < y) (hz : 0 < z) (hRr : 0 < Rr) (hq : 0 < q)
    (hne : √(x ^ 2 + y ^ 2 + (z - Rr) ^ 2) ≠ 0) :
    deriv (fun z ↦ (-q) / √(x ^ 2 + y ^ 2 + (z - Rr) ^ 2)) z = -deriv (fun Rr ↦ (-q) / √(x ^ 2 + y ^ 2 + (z - Rr) ^ 2)) Rr := by
  have hder1 : HasDerivAt (fun z ↦ (-q) / √(x ^ 2 + y ^ 2 + (z - Rr) ^ 2)) _ z :=
    (hasDerivAt_const _ (-q)).fun_div (((((hasDerivAt_id' _).sub_const Rr).fun_pow 2).const_add (x ^ 2 + y ^ 2)).sqrt (by positivity)) hne
  have hder2 : HasDerivAt (fun Rr ↦ (-q) / √(x ^ 2 + y ^ 2 + (z - Rr) ^ 2)) _ Rr :=
    (hasDerivAt_const _ (-q)).fun_div (((((hasDerivAt_id' _).const_sub z).fun_pow 2).const_add (x ^ 2 + y ^ 2)).sqrt (by positivity)) hne
  rw [hder1.deriv, hder2.deriv]
  ring

/-- For hydrogen, with f1 = r + r²/2 and f2 = r²/2 + r³/3, the radial factor (2/5)(r·f2 + r²·f1) of the P₁ part of the dipole–quadrupole source equals (3/5)r³ + r⁴/3. -/
theorem hydrogen_dipole_quadrupole_source_p1_part (r f1 f2 : ℝ) (hr : 0 < r) (ef1 : f1 = r + r ^ 2 / 2) (ef2 : f2 = r ^ 2 / 2 + r ^ 3 / 3) :
    2 / 5 * (r * f2 + r ^ 2 * f1) = 3 / 5 * r ^ 3 + r ^ 4 / 3 := by
  subst ef2 ef1
  ring

end ForcesBetweenAnIonAndThe
